import Mathlib

/-!
# Debye–Hückel limit of the exchange-correlation free energy of an electron gas

A uniform electron gas on a neutralising background is nondegenerate and weakly coupled (ring approximation), with Debye length far exceeding the effective Bohr radius. Units are effective atomic units with k_B = 1.

Here ns is the electron density, Ts the temperature, nus the number of internal states, and κ = √(4π·ns/Ts) the inverse Debye length. The density parameter rss satisfies ns = 3/(4π·rss³). With b = ½(9π/(2·nus))^(2/3), the Fermi energy is b/rss², and ths is the temperature divided by it. The ring free energy sums L(x) = x − ln(1+x) over wave vectors q and Matsubara frequencies, where x is 4π/q² times minus the ideal-gas density response.

Taken as given, per electron, are the exchange free energy −π·ns/(nus·Ts), the diffraction correction (√π/16)·κ²/√Ts, and the Debye–Hückel limit f = −κ/3 of the exchange-correlation free energy.
-/

open Real

namespace DebyeHCkelLimitOfThe

/-- The exchange free energy per electron, −π·ns/(nus·Ts), equals −κ²/(4·nus). -/
theorem exchange_term_in_terms_of_kappa (ns Ts nus : ℝ) (hns : 0 < ns) (hTs : 0 < Ts) (hnus : 0 < nus) :
    (-π) * ns / (nus * Ts) = (-(4 * π * ns / Ts)) / (4 * nus) := by
  ring

/-- The factor Ts/(2·ns) of the ring term, times the 4π·κ³/(2π)³ that comes from integrating over angles and measuring wave numbers in units of κ, equals κ/π. -/
theorem ring_prefactor_eq_kappa_div_pi (ns Ts : ℝ) (hns : 0 < ns) (hTs : 0 < Ts) :
    Ts / (2 * ns) * 4 * π * (√(4 * π * ns / Ts)) ^ 3 / (2 * π) ^ 3 = √(4 * π * ns / Ts) / π := by
  grind

/-- For x > 0, the function L(x) = x − ln(1+x) of the ring term has the derivative x/(1+x). -/
theorem ring_function_derivative (x : ℝ) (hx : 0 < x) :
    deriv (fun x ↦ x - log (1 + x)) x = x / (1 + x) := by
  have hder : HasDerivAt (fun x ↦ x - log (1 + x)) _ x :=
    (hasDerivAt_id' _).fun_sub (((hasDerivAt_id' _).const_add 1).log (by positivity))
  rw [hder.deriv]
  field_simp
  ring

/-- The diffraction correction (√π/16)·κ²/√Ts equals π^(3/2)·ns/(4·Ts^(3/2)). -/
theorem diffraction_term_in_density_and_temperature (ns Ts : ℝ) (hns : 0 < ns) (hTs : 0 < Ts) :
    √π / 16 * (4 * π * ns / Ts) / √Ts = (√π) ^ 3 * ns / (4 * (√Ts) ^ 3) := by
  grind

/-- With Ts = b·ths/rss², the square of the coupling parameter κ/Ts, which is 3/(rss³·Ts³), equals 3·rss³/(b³·ths³). -/
theorem coupling_parameter_sq_in_rs_and_theta (b rss ths : ℝ) (hb : 0 < b) (hrss : 0 < rss) (hths : 0 < ths) :
    3 / (rss ^ 3 * (b * ths / rss ^ 2) ^ 3) = 3 * rss ^ 3 / (b ^ 3 * ths ^ 3) := by
  field_simp

/-- With Ts = b·ths/rss², the squared inverse Debye length κ² = 3/(rss³·Ts) equals 3/(b·rss·ths). -/
theorem inverse_debye_length_sq_in_rs_and_theta (b rss ths : ℝ) (hb : 0 < b) (hrss : 0 < rss) (hths : 0 < ths) :
    3 / (rss ^ 3 * (b * ths / rss ^ 2)) = 3 / (b * rss * ths) := by
  field_simp

/-- With Ts = b·ths/rss², the squared ratio of the thermal length 1/√Ts to the Debye length, which is 3/(rss³·Ts²), equals 3·rss/(b²·ths²). -/
theorem thermal_to_debye_length_ratio_sq_in_rs_and_theta (b rss ths : ℝ) (hb : 0 < b) (hrss : 0 < rss) (hths : 0 < ths) :
    3 / (rss ^ 3 * (b * ths / rss ^ 2) ^ 2) = 3 * rss / (b ^ 2 * ths ^ 2) := by
  field_simp

/-- For f = −κ/3, temperature times the exchange-correlation entropy per electron, −Ts·∂f/∂Ts at fixed density, equals −κ/6. -/
theorem xc_entropy_term_eq_neg_kappa_div_six (ns Ts : ℝ) (hns : 0 < ns) (hTs : 0 < Ts) :
    (-Ts) * deriv (fun Ts ↦ (-√(4 * π * ns / Ts)) / 3) Ts = (-√(4 * π * ns / Ts)) / 6 := by
  have hder : HasDerivAt (fun Ts ↦ (-√(4 * π * ns / Ts)) / 3) _ Ts :=
    (((hasDerivAt_const _ (4 * π * ns)).fun_div (hasDerivAt_id' _) (by positivity)).sqrt (by positivity)).fun_neg.div_const 3
  rw [hder.deriv]
  grind

/-- For f = −κ/3, the exchange-correlation internal energy per electron, f − Ts·∂f/∂Ts at fixed density, equals −κ/2. -/
theorem xc_internal_energy_eq_neg_kappa_div_two (ns Ts : ℝ) (hns : 0 < ns) (hTs : 0 < Ts) :
    (-√(4 * π * ns / Ts)) / 3 - Ts * deriv (fun Ts ↦ (-√(4 * π * ns / Ts)) / 3) Ts = (-√(4 * π * ns / Ts)) / 2 := by
  have hder : HasDerivAt (fun Ts ↦ (-√(4 * π * ns / Ts)) / 3) _ Ts :=
    (((hasDerivAt_const _ (4 * π * ns)).fun_div (hasDerivAt_id' _) (by positivity)).sqrt (by positivity)).fun_neg.div_const 3
  rw [hder.deriv]
  grind

/-- For f = −κ/3, the exchange-correlation chemical potential, ∂(ns·f)/∂ns at fixed temperature, equals −κ/2. -/
theorem xc_chemical_potential_eq_neg_kappa_div_two (ns Ts : ℝ) (hns : 0 < ns) (hTs : 0 < Ts) :
    deriv (fun ns ↦ (-ns) * √(4 * π * ns / Ts) / 3) ns = (-√(4 * π * ns / Ts)) / 2 := by
  have hder : HasDerivAt (fun ns ↦ (-ns) * √(4 * π * ns / Ts) / 3) _ ns :=
    ((hasDerivAt_id' _).fun_neg.fun_mul ((((hasDerivAt_id' _).const_mul (4 * π)).div_const Ts).sqrt (by positivity))).div_const 3
  rw [hder.deriv]
  grind

/-- For f = −κ/3, the exchange-correlation pressure, ns²·∂f/∂ns at fixed temperature, equals −ns·κ/6. -/
theorem xc_pressure_eq_neg_density_mul_kappa_div_six (ns Ts : ℝ) (hns : 0 < ns) (hTs : 0 < Ts) :
    ns ^ 2 * deriv (fun ns ↦ (-√(4 * π * ns / Ts)) / 3) ns = (-ns) * √(4 * π * ns / Ts) / 6 := by
  have hder : HasDerivAt (fun ns ↦ (-√(4 * π * ns / Ts)) / 3) _ ns :=
    ((((hasDerivAt_id' _).const_mul (4 * π)).div_const Ts).sqrt (by positivity)).fun_neg.div_const 3
  rw [hder.deriv]
  grind

end DebyeHCkelLimitOfThe
